import Mathlib

/-!
# Depletion capacitance and trap filling in a metal contact on an n-type layer

A metal contact on a uniform n-type layer has a depletion region of width w, free of mobile electrons. Electron traps of density m are empty from the contact to the distance y and filled beyond it. The net positive fixed charge density with all traps filled, divided by the elementary charge q, is n. Then n·w + m·y is the space charge per contact area divided by q, and (n·w² + m·y²)/2 is the potential drop times ε/q, with ε the permittivity.

During a filling pulse, focc is the fraction of traps occupied at time t, g the capture rate per empty trap and k the emission rate per filled trap, both constant in time. For a long pulse, w is the depletion width under the steady reverse bias, p the width during the pulse, and l the distance from the depletion edge to the boundary between filled and empty traps.
-/

open Real

namespace DepletionCapacitanceAndTrapFillingIn

/-- At fixed y, the derivative of the charge with respect to the depletion width, divided by that of the potential drop, is 1/w in the scaled units. The capacitance per area is thus the permittivity divided by the depletion width. -/
theorem capacitance_at_fixed_trap_occupation (y w n m : ℝ) (hy : 0 < y) (hw : 0 < w) (hn : 0 < n) (hm : 0 < m)
    (hne : deriv (fun w ↦ (n * w ^ 2 + m * y ^ 2) / 2) w ≠ 0) :
    deriv (fun w ↦ n * w + m * y) w / deriv (fun w ↦ (n * w ^ 2 + m * y ^ 2) / 2) w = 1 / w := by
  have hder1 : HasDerivAt (fun w ↦ n * w + m * y) _ w :=
    ((hasDerivAt_id' _).const_mul n).add_const (m * y)
  have hder2 : HasDerivAt (fun w ↦ (n * w ^ 2 + m * y ^ 2) / 2) _ w :=
    ((((hasDerivAt_id' _).fun_pow 2).const_mul n).add_const (m * y ^ 2)).div_const 2
  rw [hder1.deriv, hder2.deriv]
  field_simp
  ring

/-- The occupation g/(g + k) · (1 − exp(−(g + k)t)) changes in time at the rate of capture into empty traps minus the rate of emission from filled ones. -/
theorem trap_occupation_satisfies_rate_equation (t g k focc : ℝ) (ht : 0 < t) (hg : 0 < g) (hk : 0 < k)
    (efocc : focc = g / (g + k) * (1 - exp ((-(g + k)) * t))) :
    deriv (fun t ↦ g / (g + k) * (1 - exp ((-(g + k)) * t))) t = g * (1 - focc) - k * focc := by
  subst efocc
  have hder : HasDerivAt (fun t ↦ g / (g + k) * (1 - exp ((-(g + k)) * t))) _ t :=
    (((hasDerivAt_id' _).const_mul (-(g + k))).exp.const_sub 1).const_mul (g / (g + k))
  rw [hder.deriv]
  field_simp
  ring

/-- The difference between the squares of w − l and p − l is the difference of the two depletion widths, w − p, times their sum less twice l. -/
theorem long_pulse_difference_of_squares (w p l : ℝ) (hw : 0 < w) (hp : 0 < p) (hl : 0 < l) :
    (w - l) ^ 2 - (p - l) ^ 2 = (w - p) * (w + p - 2 * l) := by
  ring

end DepletionCapacitanceAndTrapFillingIn
